import Mathlib

/-!
# Gain and noise temperature of a varactor reflection amplifier

A varactor reflection amplifier is modelled as a resistance Rs at temperature Td in series with an elastance S0 + 2S1 cos(ωp t). Currents flow only at the signal and idler angular frequencies ws and wi = ωp − ws. Both circuits are tuned, Rs alone loads the idler, and classical Nyquist noise of Rs is the only noise.

Set wm = S1/Rs, r = ws/wm, x = wi/wm and a = 1/(rx). The diode presents the resistance −rb, where rb = Rs(a − 1) > 0, to a line of real impedance ra.

These results of the model are taken as given: the power gain G is the squared reflection coefficient; the effective input noise temperature is (1 − 1/G)·Td·g, with g = (1 + 1/x²)/(a − 1); at high gain it is least at ωp = √(ws² + wm²).
-/

open Real

namespace GainAndNoiseTemperatureOfA

/-- For positive, unequal ra and rb, the power gain G = ((ra + rb)/(ra − rb))² satisfies G − 1 = 4·ra·rb/(ra − rb)². -/
theorem power_gain_minus_one (ra rb : ℝ) (hra : 0 < ra) (hrb : 0 < rb) (hne : ra - rb ≠ 0) (hne1 : (ra - rb) ^ 2 ≠ 0) :
    ((ra + rb) / (ra - rb)) ^ 2 - 1 = 4 * ra * rb / (ra - rb) ^ 2 := by
  field_simp
  ring

/-- The ratio of the high-gain noise temperature to the diode temperature, g = (1 + 1/x²)/(a − 1) with a = 1/(rx), equals r(1 + x²)/[x(1 − rx)] for positive r and x with rx ≠ 1. -/
theorem noise_temperature_ratio_in_reduced_frequencies (r x : ℝ) (hr : 0 < r) (hx : 0 < x) (hne : 1 / (r * x) - 1 ≠ 0)
    (hne1 : x * (1 - r * x) ≠ 0) :
    (1 + 1 / x ^ 2) / (1 / (r * x) - 1) = r * (1 + x ^ 2) / (x * (1 - r * x)) := by
  field_simp
  ring

/-- With r = ws/wm and x = wi/wm, the ratio g = r(1 + x²)/[x(1 − rx)] equals (ws/wi)(wm² + wi²)/(wm² − ws·wi) for positive angular frequencies with wm² ≠ ws·wi. -/
theorem noise_temperature_ratio_in_angular_frequencies (ws wi wm : ℝ) (hws : 0 < ws) (hwi : 0 < wi) (hwm : 0 < wm)
    (hne : wi / wm * (1 - ws / wm * (wi / wm)) ≠ 0) (hne1 : wm ^ 2 - ws * wi ≠ 0) :
    ws / wm * (1 + (wi / wm) ^ 2) / (wi / wm * (1 - ws / wm * (wi / wm))) = ws / wi * (wm ^ 2 + wi ^ 2) / (wm ^ 2 - ws * wi) := by
  field_simp

/-- For positive ws and wm, the derivative of the optimal pump angular frequency √(ws² + wm²) with respect to the characteristic angular frequency wm, at fixed ws, is wm/√(ws² + wm²). -/
theorem deriv_optimal_pump_frequency_wrt_characteristic_frequency (ws wm : ℝ) (hws : 0 < ws) (hwm : 0 < wm) :
    deriv (fun wm ↦ √(ws ^ 2 + wm ^ 2)) wm = wm / √(ws ^ 2 + wm ^ 2) := by
  have hder : HasDerivAt (fun wm ↦ √(ws ^ 2 + wm ^ 2)) _ wm :=
    (((hasDerivAt_id' _).fun_pow 2).const_add (ws ^ 2)).sqrt (by positivity)
  rw [hder.deriv]
  ring

end GainAndNoiseTemperatureOfA
